import Mathlib

/-!
# A steady adsorption front in a packed bed

A vapour in a carrier gas enters a clean adsorbent bed at constant temperature, in plug flow without axial dispersion. The front moves through the bed with a steady shape, and the adsorbed amount per bed volume is proportional to the gas concentration. Here z is the position along the bed, t the time, v the superficial gas velocity, w the speed of the front and ep the void fraction. The logistic profile 1/(1 + exp(z/w − t)) serves as an example of a front, with concentration in units of the feed concentration c₀ and time in a fixed unit that makes the exponent dimensionless.

Equilibrium follows a Langmuir isotherm with constant K. The symbol x is the gas concentration divided by c₀, which in the steady front is also the adsorbed amount divided by its equilibrium value at c₀, and r = 1/(1 + K c₀).
-/

open Real

namespace ASteadyAdsorptionFrontInA

/-- A logistic concentration front travelling at speed w satisfies the material balance of the bed when the adsorbed amount per bed volume is (v/w − ep) times the gas concentration. -/
theorem logistic_front_satisfies_material_balance (z t v w ep : ℝ) (hz : 0 < z) (ht : 0 < t) (hv : 0 < v) (hw : 0 < w) (hep : 0 < ep) :
    ep * deriv (fun t ↦ 1 / (1 + exp (z / w - t))) t + (v / w - ep) * deriv (fun t ↦ 1 / (1 + exp (z / w - t))) t = (-v) * deriv (fun z ↦ 1 / (1 + exp (z / w - t))) z := by
  have hder1 : HasDerivAt (fun t ↦ 1 / (1 + exp (z / w - t))) _ t :=
    (hasDerivAt_const _ 1).fun_div (((hasDerivAt_id' _).const_sub (z / w)).exp.const_add 1) (by positivity)
  have hder2 : HasDerivAt (fun z ↦ 1 / (1 + exp (z / w - t))) _ z :=
    (hasDerivAt_const _ 1).fun_div ((((hasDerivAt_id' _).div_const w).sub_const t).exp.const_add 1) (by positivity)
  rw [hder1.deriv, hder2.deriv]
  ring

/-- The relative Langmuir equilibrium loading x/(r + (1 − r)x) minus the actual relative loading x equals (1 − r)x(1 − x)/(r + (1 − r)x). -/
theorem langmuir_driving_force_eq (x r : ℝ) (hx : 0 < x) (hr : 0 < r) (hne : r + (1 - r) * x ≠ 0) :
    x / (r + (1 - r) * x) - x = (1 - r) * x * (1 - x) / (r + (1 - r) * x) := by
  grind

end ASteadyAdsorptionFrontInA
